import Mathlib

/-!
# Sheet conductance of striped and doubly periodic layers

A planar layer has a scalar sheet conductance that varies with position, and the current density is the conductance times the driving field. Two patterns are considered.

The first consists of parallel stripes of two phases with conductances s1 and s2. The area fraction of the phase with conductance s1 is f, and that of the other phase is 1 − f. The effective conductance is the harmonic mean across the stripes and the arithmetic mean along them. Interchanging the phases swaps s1 and s2 at fixed geometry.

The second pattern has the conductance exp(a(cos x + cos y)) in units of a constant, with amplitude a > 0. Here x and y are the Cartesian coordinates multiplied by the wave number of the pattern. The driving field points along x and is proportional to exp(−a cos x); its constant prefactor is left out.
-/

open Real

namespace SheetConductanceOfStripedAndDoubly

/-- For two-phase stripes, the effective conductance across the stripes times the effective conductance along them after interchange of the phases equals the product of the two phase conductances. -/
theorem stripes_across_mul_interchanged_along_eq_product (s1 s2 f : ℝ) (hs1 : 0 < s1) (hs2 : 0 < s2) (hf : 0 < f)
    (hne : f / s1 + (1 - f) / s2 ≠ 0) :
    1 / (f / s1 + (1 - f) / s2) * (f * s2 + (1 - f) * s1) = s1 * s2 := by
  grind

/-- In the doubly periodic pattern, the current density produced by the given driving field along x has zero derivative with respect to x. -/
theorem current_density_along_x_has_zero_x_derivative (a x y : ℝ) (ha : 0 < a) :
    deriv (fun x ↦ exp (a * (cos x + cos y)) * exp ((-a) * cos x)) x = 0 := by
  have hder : HasDerivAt (fun x ↦ exp (a * (cos x + cos y)) * exp ((-a) * cos x)) _ x :=
    (((hasDerivAt_id' _).cos.add_const (cos y)).const_mul a).exp.fun_mul ((hasDerivAt_id' _).cos.const_mul (-a)).exp
  rw [hder.deriv]
  ring

end SheetConductanceOfStripedAndDoubly
